import Mathlib

/-!
# Feynman parameter and one-loop vacuum polarisation in the Schwinger model: algebraic steps

The Schwinger model is electrodynamics in 1+1 dimensions with one massless fermion of charge e (ħ = c = 1, metric g = diag(1, −1)). Its one-loop vacuum polarisation has denominators k² and p², with p = k + q, and numerator k^μ p^ν + k^ν p^μ − g^μν k·p.

A and B are two denominators, here real and positive, combined with the Feynman parameter x into xA + (1 − x)B. The loop momentum k has time and space components k0, k1; the photon momentum q has q0, q1. The shifted momentum l = k + xq has time component y and space component z.

In the last theorem s = −q² > 0 is the spacelike photon virtuality and t = e². The one-loop value Π = −t/(πs) and the Dyson form −i/[q²(1 − Π)] of the transverse propagator coefficient are taken as given.
-/

open Real

namespace FeynmanParameterAndOneLoopVacuum

/-- For positive A, B and x, with A ≠ B and xA + (1 − x)B ≠ 0, the derivative of −1/[(A − B)(xA + (1 − x)B)] with respect to x is the Feynman-parameter integrand 1/[xA + (1 − x)B]². -/
theorem feynman_integrand_antiderivative (x A B : ℝ) (hx : 0 < x) (hA : 0 < A) (hB : 0 < B)
    (hne : (A - B) * (x * A + (1 - x) * B) ≠ 0) (hne1 : (x * A + (1 - x) * B) ^ 2 ≠ 0) :
    deriv (fun x ↦ (-1) / ((A - B) * (x * A + (1 - x) * B))) x = 1 / (x * A + (1 - x) * B) ^ 2 := by
  have hder : HasDerivAt (fun x ↦ (-1) / ((A - B) * (x * A + (1 - x) * B))) _ x :=
    (hasDerivAt_const _ (-1)).fun_div ((((hasDerivAt_id' _).mul_const A).fun_add (((hasDerivAt_id' _).const_sub 1).mul_const B)).const_mul (A - B)) hne
  rw [hder.deriv]
  grind

/-- For distinct positive A and B, the expression (1/B − 1/A)/(A − B), which is the antiderivative at x = 1 minus its value at x = 0, equals 1/(AB). -/
theorem feynman_endpoint_difference_eq_inverse_product (A B : ℝ) (hA : 0 < A) (hB : 0 < B) (hne : A - B ≠ 0) :
    (1 / B - 1 / A) / (A - B) = 1 / (A * B) := by
  field_simp

/-- In 1+1 dimensions and for x > 0, the combined denominator x(k + q)² + (1 − x)k² equals (k + xq)² + x(1 − x)q², where all squares are Minkowski squares. -/
theorem combined_denominator_completes_square (x k0 k1 q0 q1 : ℝ) (hx : 0 < x) :
    x * ((k0 + q0) ^ 2 - (k1 + q1) ^ 2) + (1 - x) * (k0 ^ 2 - k1 ^ 2) = (k0 + x * q0) ^ 2 - (k1 + x * q1) ^ 2 + x * (1 - x) * (q0 ^ 2 - q1 ^ 2) := by
  ring

/-- For x > 0, the time-time component k⁰p⁰ + k¹p¹ of the loop numerator, written with k = l − xq and p = l + (1 − x)q and averaged over l and −l, equals 2(l⁰)² − l² + x(1 − x)(q² − 2(q⁰)²). Here l² and q² are Minkowski squares in 1+1 dimensions. -/
theorem shifted_numerator_time_time_even_part (x y z q0 q1 : ℝ) (hx : 0 < x) :
    ((y - x * q0) * (y + (1 - x) * q0) + (z - x * q1) * (z + (1 - x) * q1) + ((-y) - x * q0) * ((-y) + (1 - x) * q0) + ((-z) - x * q1) * ((-z) + (1 - x) * q1)) / 2 = 2 * y ^ 2 - (y ^ 2 - z ^ 2) + x * (1 - x) * (q0 ^ 2 - q1 ^ 2 - 2 * q0 ^ 2) := by
  ring

/-- For spacelike q² = −s, with e² = t > 0 and Π = −t/(πs), the propagator factor 1/[q²(1 − Π)] equals 1/(q² − e²/π), the form for a squared mass e²/π. -/
theorem dyson_denominator_eq_massive_denominator (s t : ℝ) (hs : 0 < s) (ht : 0 < t) (hne : (-s) * (1 + t / (π * s)) ≠ 0)
    (hne1 : (-s) - t / π ≠ 0) :
    1 / ((-s) * (1 + t / (π * s))) = 1 / ((-s) - t / π) := by
  grind

end FeynmanParameterAndOneLoopVacuum
